import Mathlib

/-!
# Critical pull rate of a silicon crystal with vacancies and self-interstitials

A silicon crystal is pulled from its melt in steady one-dimensional transport, with constant diffusivities and defect equilibrium at the interface. z is the distance from the interface into the crystal, t the melting temperature and g the magnitude of the temperature gradient at the interface. The reciprocal temperature is taken as 1/t + g·z/t².

Vacancies and self-interstitials have the diffusivities dV and dI, the interface concentrations a and b, and the concentrations cv and ci at z. Both concentrations fall as exp(−q·z), where q is their common decay constant per length. At pull rate v the net flux of vacancies minus interstitials is v·(cv − ci) − dV·cv′ + dI·ci′, with primes for derivatives in z. The critical pull rate makes this flux zero. FF is the critical pull rate divided by q.
-/

open Real

namespace CriticalPullRateOfASilicon

/-- If the reciprocal temperature is 1/t + g·z/t², the derivative of the temperature with respect to z at the interface is −g. -/
theorem temperature_gradient_at_interface (t g : ℝ) (ht : 0 < t) (hg : 0 < g) (hne : 1 / t + g * 0 / t ^ 2 ≠ 0) :
    deriv (fun z ↦ 1 / (1 / t + g * z / t ^ 2)) 0 = -g := by
  have hder : HasDerivAt (fun z ↦ 1 / (1 / t + g * z / t ^ 2)) _ 0 :=
    (hasDerivAt_const _ 1).fun_div ((((hasDerivAt_id' _).const_mul g).div_const (t ^ 2)).const_add (1 / t)) (by positivity)
  rw [hder.deriv]
  field_simp
  ring

/-- For vacancy and interstitial concentrations that both fall as exp(−q·z), the pull rate at which the net defect flux vanishes at depth z is q·(dI·b − dV·a)/(a − b). -/
theorem critical_pull_rate_from_zero_net_flux (a b dI dV q z ci cv : ℝ) (ha : 0 < a) (hb : 0 < b) (hdI : 0 < dI) (hdV : 0 < dV)
    (hq : 0 < q) (hz : 0 < z) (hne : cv - ci ≠ 0) (hne1 : a - b ≠ 0)
    (eci : ci = b * exp ((-q) * z)) (ecv : cv = a * exp ((-q) * z)) :
    (dV * deriv (fun z ↦ a * exp ((-q) * z)) z - dI * deriv (fun z ↦ b * exp ((-q) * z)) z) / (cv - ci) = q * (dI * b - dV * a) / (a - b) := by
  subst ecv eci
  have hder1 : HasDerivAt (fun z ↦ a * exp ((-q) * z)) _ z :=
    ((hasDerivAt_id' _).const_mul (-q)).exp.const_mul a
  have hder2 : HasDerivAt (fun z ↦ b * exp ((-q) * z)) _ z :=
    ((hasDerivAt_id' _).const_mul (-q)).exp.const_mul b
  rw [hder1.deriv, hder2.deriv]
  field_simp
  ring

/-- The relative change of FF per relative change of the interstitial interface concentration b, which is b·(dFF/db)/FF, equals dI·b/(dI·b − dV·a) + b/(a − b). The vacancy interface concentration and both diffusivities are held fixed. -/
theorem relative_sensitivity_of_critical_rate_to_interstitial_concentration (a b dI dV FF : ℝ) (ha : 0 < a) (hb : 0 < b) (hdI : 0 < dI) (hdV : 0 < dV)
    (hne : a - b ≠ 0) (hne1 : FF ≠ 0) (hne2 : dI * b - dV * a ≠ 0)
    (eFF : FF = (dI * b - dV * a) / (a - b)) :
    b * deriv (fun b ↦ (dI * b - dV * a) / (a - b)) b / FF = dI * b / (dI * b - dV * a) + b / (a - b) := by
  subst eFF
  have hder : HasDerivAt (fun b ↦ (dI * b - dV * a) / (a - b)) _ b :=
    (((hasDerivAt_id' _).const_mul dI).sub_const (dV * a)).fun_div ((hasDerivAt_id' _).const_sub a) hne
  rw [hder.deriv]
  grind

end CriticalPullRateOfASilicon
